import Mathlib

/-!
# Transverse spin diffusion and spin-current rotation in a weakly polarised Fermi gas at zero temperature

A uniform, normal Fermi gas at T = 0 has two spin states, total density n, small polarisation P = (n↑ − n↓)/n and a weak contact interaction with scattering length a. Units are ħ = m = 1. In the theorems q is P, aa is |a|, and ks is the Fermi wavenumber k_F = (3π²n)^(1/3), equal to the Fermi velocity v; all are positive.

The following are taken as premises, to leading order in P and k_F|a|. The two Fermi energies differ by Δ = 2·q·ks²/3. The transverse spin current relaxes in the time τ₀ = 9π/(8·aa²·Δ²), obtained from Mori's formula with a first-moment closure. The transverse diffusion coefficient is D⊥ = v²τ₀/3. The mean field turns the current about the polarisation at the rate Ω = |g|nP, with |g| = 4π·aa and n = ks³/(3π²).
-/

open Real

namespace TransverseSpinDiffusionAndSpinCurrent

/-- With the given zero-temperature relaxation time τ₀ and splitting Δ, the transverse spin diffusion coefficient v²τ₀/3 equals 27π/(32(k_F|a|P)²), in units of ħ/m. -/
theorem transverse_diffusion_coefficient_at_zero_temperature (q ks aa : ℝ) (hq : 0 < q) (hks : 0 < ks) (haa : 0 < aa) :
    ks ^ 2 / 3 * (9 * π / (8 * aa ^ 2 * (2 * q * ks ^ 2 / 3) ^ 2)) = 27 * π / (32 * (ks * aa * q) ^ 2) := by
  field_simp
  ring

/-- The product of the mean-field rotation rate Ω = |g|nP and the given zero-temperature relaxation time τ₀ equals 27/(8k_F|a|P). -/
theorem spin_rotation_parameter_at_zero_temperature (q ks aa : ℝ) (hq : 0 < q) (hks : 0 < ks) (haa : 0 < aa) :
    4 * π * aa * ks ^ 3 * q / (3 * π ^ 2) * (9 * π / (8 * aa ^ 2 * (2 * q * ks ^ 2 / 3) ^ 2)) = 27 / (8 * ks * aa * q) := by
  field_simp
  ring

end TransverseSpinDiffusionAndSpinCurrent
